import Mathlib

/-!
# Depolarising oxygen terminations at a metal–dielectric interface

A perfectly conducting metal fills the half-space below height 0, and a homogeneous dielectric of permittivity ε = ε₀εᵣ fills the half-space above. An oxygen termination is a point charge q at height d in the dielectric, with an image charge −q at height −d. At lateral distance r and height z, the potential of the pair is q/(4πε) times the difference of inverse distances that is differentiated in the first two theorems.

In the third theorem, identical terminations form a square lattice of areal density n. Their moments respond linearly to the normal field of the other sites, taken to leading order in d over the lattice spacing. The work-function shift is then a constant times n/(1 + k·n^(3/2)). Here k = 2Sαᵥ/εᵣ, αᵥ is the polarisability volume of a termination, and S is the sum of (i² + j²)^(−3/2) over all integer pairs (i, j) ≠ (0, 0).
-/

open Real

namespace DepolarisingOxygenTerminationsAtAMetal

/-- The negative derivative with respect to z of the potential of the charge and its image, in units of q/(4πε), is (z − d)/(r² + (z − d)²)^(3/2) − (z + d)/(r² + (z + d)²)^(3/2). -/
theorem normal_field_of_charge_and_image (r z d : ℝ) (hr : 0 < r) (hz : 0 < z) (hd : 0 < d) (hne : √(r ^ 2 + (z - d) ^ 2) ≠ 0)
    (hne1 : (√(r ^ 2 + (z - d) ^ 2)) ^ 3 ≠ 0) :
    -deriv (fun z ↦ 1 / √(r ^ 2 + (z - d) ^ 2) - 1 / √(r ^ 2 + (z + d) ^ 2)) z = (z - d) / (√(r ^ 2 + (z - d) ^ 2)) ^ 3 - (z + d) / (√(r ^ 2 + (z + d) ^ 2)) ^ 3 := by
  have hder : HasDerivAt (fun z ↦ 1 / √(r ^ 2 + (z - d) ^ 2) - 1 / √(r ^ 2 + (z + d) ^ 2)) _ z :=
    ((hasDerivAt_const _ 1).fun_div (((((hasDerivAt_id' _).sub_const d).fun_pow 2).const_add (r ^ 2)).sqrt (by positivity)) hne).fun_sub ((hasDerivAt_const _ 1).fun_div (((((hasDerivAt_id' _).add_const d).fun_pow 2).const_add (r ^ 2)).sqrt (by positivity)) (by positivity))
  rw [hder.deriv]
  ring

/-- At the height d of the charge itself and lateral distance r, the normal field of the charge and its image, in units of q/(4πε), is −2d/(r² + 4d²)^(3/2). -/
theorem normal_field_at_height_of_charge (r d : ℝ) (hr : 0 < r) (hd : 0 < d) (hne : √(r ^ 2 + (d - d) ^ 2) ≠ 0) :
    -deriv (fun z ↦ 1 / √(r ^ 2 + (z - d) ^ 2) - 1 / √(r ^ 2 + (z + d) ^ 2)) d = (-2) * d / (√(r ^ 2 + 4 * d ^ 2)) ^ 3 := by
  have hder : HasDerivAt (fun z ↦ 1 / √(r ^ 2 + (z - d) ^ 2) - 1 / √(r ^ 2 + (z + d) ^ 2)) _ d :=
    ((hasDerivAt_const _ 1).fun_div (((((hasDerivAt_id' _).sub_const d).fun_pow 2).const_add (r ^ 2)).sqrt (by positivity)) (by positivity)).fun_sub ((hasDerivAt_const _ 1).fun_div (((((hasDerivAt_id' _).add_const d).fun_pow 2).const_add (r ^ 2)).sqrt (by positivity)) (by positivity))
  rw [hder.deriv]
  ring

/-- The derivative of the work-function shift with respect to the areal density n, without its constant prefactor, is (1 − k·n^(3/2)/2)/(1 + k·n^(3/2))². -/
theorem deriv_work_function_shift_wrt_density (n k : ℝ) (hn : 0 < n) (hk : 0 < k) :
    deriv (fun n ↦ n / (1 + k * (√n) ^ 3)) n = (1 - k * (√n) ^ 3 / 2) / (1 + k * (√n) ^ 3) ^ 2 := by
  have hder : HasDerivAt (fun n ↦ n / (1 + k * (√n) ^ 3)) _ n :=
    (hasDerivAt_id' _).fun_div (((((hasDerivAt_id' _).sqrt (by positivity)).fun_pow 3).const_mul k).const_add 1) (by positivity)
  rw [hder.deriv]
  grind

end DepolarisingOxygenTerminationsAtAMetal
